import Mathlib

/-!
# Chlorine–hydroxyl exchange on a TiO₂ surface during a water pulse

During a water pulse in TiO₂ growth, surface sites exchange ligands with the gas: Cl* + H₂O ⇌ OH* + HCl. Each site holds either Cl or OH, and the sites are identical and independent. A Cl site turns into an OH site with probability u per unit time, proportional to the water pressure; the reverse change has probability v per unit time, proportional to the HCl pressure. The fraction of sites holding Cl is q at the start of the pulse. After time t it is sol if the pressures are constant, and ramp if both pressures rise from zero in proportion to time at a fixed ratio. In the ramp, u + v equals g·t, and b is the equilibrium chlorine fraction. In the last theorem, s is the ratio of HCl pressure to water pressure, and g is instead the equilibrium constant of the exchange.
-/

open Real

namespace ChlorineHydroxylExchangeOnATio

/-- At constant pressures, the exponential expression for the chlorine fraction satisfies the rate equation. Its time derivative is the gain from OH sites, v(1 − sol), minus the loss from Cl sites, u·sol. -/
theorem chlorine_fraction_satisfies_exchange_rate_equation (u v q t sol : ℝ) (hu : 0 < u) (hv : 0 < v) (hq : 0 < q) (ht : 0 < t)
    (esol : sol = v / (u + v) + (q - v / (u + v)) * exp ((-(u + v)) * t)) :
    deriv (fun t ↦ v / (u + v) + (q - v / (u + v)) * exp ((-(u + v)) * t)) t = v * (1 - sol) - u * sol := by
  subst esol
  have hder : HasDerivAt (fun t ↦ v / (u + v) + (q - v / (u + v)) * exp ((-(u + v)) * t)) _ t :=
    (((hasDerivAt_id' _).const_mul (-(u + v))).exp.const_mul (q - v / (u + v))).const_add (v / (u + v))
  rw [hder.deriv]
  field_simp
  ring

/-- At time zero, the expression for the chlorine fraction at constant pressures equals the starting fraction q. -/
theorem chlorine_fraction_at_pulse_start (u v q : ℝ) (hu : 0 < u) (hv : 0 < v) (hq : 0 < q) :
    v / (u + v) + (q - v / (u + v)) * exp ((-(u + v)) * 0) = q := by
  norm_num

/-- For pressures that rise in proportion to time at a fixed ratio, the time derivative of the given chlorine fraction is −g·t times its difference from the equilibrium fraction b. -/
theorem chlorine_fraction_satisfies_pressure_ramp_equation (q t g b ramp : ℝ) (hq : 0 < q) (ht : 0 < t) (hg : 0 < g) (hb : 0 < b)
    (eramp : ramp = b + (q - b) * exp ((-g) * t ^ 2 / 2)) :
    deriv (fun t ↦ b + (q - b) * exp ((-g) * t ^ 2 / 2)) t = (-g) * t * (ramp - b) := by
  subst eramp
  have hder : HasDerivAt (fun t ↦ b + (q - b) * exp ((-g) * t ^ 2 / 2)) _ t :=
    (((((hasDerivAt_id' _).fun_pow 2).const_mul (-g)).div_const 2).exp.const_mul (q - b)).const_add b
  rw [hder.deriv]
  ring

/-- The derivative of the equilibrium chlorine fraction s/(g + s) with respect to the HCl-to-water pressure ratio s is g/(g + s)². -/
theorem deriv_equilibrium_chlorine_fraction_wrt_pressure_ratio (s g : ℝ) (hs : 0 < s) (hg : 0 < g) :
    deriv (fun s ↦ s / (g + s)) s = g / (g + s) ^ 2 := by
  have hder : HasDerivAt (fun s ↦ s / (g + s)) _ s :=
    (hasDerivAt_id' _).fun_div ((hasDerivAt_id' _).const_add g) (by positivity)
  rw [hder.deriv]
  ring

end ChlorineHydroxylExchangeOnATio
